import Mathlib

/-!
# Average run length of a CUSUM chart on exponential waiting times

A CUSUM chart Sₜ = max(0, Sₜ₋₁+Xₜ−k), started at zero, monitors independent exponential times Xₜ between faults, with rate v. Here k is the reference value, and an alarm occurs when Sₜ exceeds the limit hh.

The following probabilistic results, valid for hh ≤ k, are taken as given. The average run length, the mean number of intervals until the alarm, is L = exp(v·hh)·(exp(v·k)+1−v·hh)−1. With a = v·k and u = v·hh, the states "at zero" and "in (0, hh]" form a Markov chain ending at the alarm. The next value is positive with probability q₀ = exp(−a) or q₁ = u·exp(−a)/b respectively, where b = 1−exp(−u) is the probability that a positive value does not exceed hh. This chain gives the average run length as (1−q₁b+q₀b)/(q₀(1−b)).
-/

open Real

namespace AverageRunLengthOfACusum

/-- For positive a and u, the Markov chain expression (1 − q₁b + q₀b)/(q₀(1 − b)) for the average run length, written out in a and u, equals the closed form exp(u)·(exp(a) + 1 − u) − 1. -/
theorem markov_chain_run_length_eq_closed_form (a u : ℝ) (ha : 0 < a) (hu : 0 < u) :
    (1 - u * exp (-a) + exp (-a) * (1 - exp (-u))) / (exp (-a) * exp (-u)) = exp u * (exp a + 1 - u) - 1 := by
  simp only [Real.exp_add, Real.exp_sub, Real.exp_neg]
  field_simp
  ring

/-- At fixed positive v and k, the derivative of the closed form L with respect to the alarm limit hh > 0 is v·exp(v·hh)·(exp(v·k) − v·hh). -/
theorem run_length_deriv_wrt_alarm_limit (v k hh : ℝ) (hv : 0 < v) (hk : 0 < k) (hhh : 0 < hh) :
    deriv (fun hh ↦ exp (v * hh) * (exp (v * k) + 1 - v * hh) - 1) hh = v * exp (v * hh) * (exp (v * k) - v * hh) := by
  have hder : HasDerivAt (fun hh ↦ exp (v * hh) * (exp (v * k) + 1 - v * hh) - 1) _ hh :=
    (((hasDerivAt_id' _).const_mul v).exp.fun_mul (((hasDerivAt_id' _).const_mul v).const_sub (exp (v * k) + 1))).sub_const 1
  rw [hder.deriv]
  ring

/-- At fixed positive k and hh, the fault rate v > 0 times the derivative of the closed form L with respect to v equals v·hh·exp(v·hh)·(exp(v·k) − v·hh) + v·k·exp(v·k + v·hh). -/
theorem rate_mul_run_length_deriv_wrt_rate (v k hh : ℝ) (hv : 0 < v) (hk : 0 < k) (hhh : 0 < hh) :
    v * deriv (fun v ↦ exp (v * hh) * (exp (v * k) + 1 - v * hh) - 1) v = v * hh * exp (v * hh) * (exp (v * k) - v * hh) + v * k * exp (v * k + v * hh) := by
  have hder : HasDerivAt (fun v ↦ exp (v * hh) * (exp (v * k) + 1 - v * hh) - 1) _ v :=
    (((hasDerivAt_id' _).mul_const hh).exp.fun_mul ((((hasDerivAt_id' _).mul_const k).exp.add_const 1).fun_sub ((hasDerivAt_id' _).mul_const hh))).sub_const 1
  rw [hder.deriv]
  simp only [Real.exp_add, Real.exp_sub, Real.exp_neg]
  field_simp
  ring

end AverageRunLengthOfACusum
